import Mathlib

/-!
# Second virial coefficient of quantum hard spheres: algebraic steps

Identical hard spheres have mass m, diameter a and thermal wavelength lm = √(2πħ²/(mk_BT)); t = lm²/(2π). With q = ka for relative wavenumber k, the phase shifts obey dδₗ/dq = −1/Mₗ, where M₁ = 1+1/q² and M₂ = 1+3/q²+9/q⁴.

The relative Boltzmann kernel obeys a heat equation in t and vanishes on the sphere of radius a. For a source at radius r > a, put x = r−a, xi = x/√t, sg = √t/a and s = r²/a². The free kernel minus this kernel is bounded below by the trial function

w = (4πt)^(−3/2)·(1+6t/x²)^(−3(s−1)/2)·exp(−sρ²/(4t)).

Here ρ is the field point's distance from the inverse point, located at radius a²/r on the source's ray. The angle between field point and source is th. Y is an abbreviation defined in its theorem.
-/

open Real

namespace SecondVirialCoefficientOfQuantumHard

/-- For q > 0, the d-wave function 1/M₂ equals its leading term q⁴/9 minus the remainder q⁶(3+q²)/(9(9+3q²+q⁴)). -/
theorem d_wave_inverse_modulus_split (q : ℝ) (hq : 0 < q) :
    1 / (1 + 3 / q ^ 2 + 9 / q ^ 4) = q ^ 4 / 9 - q ^ 6 * (3 + q ^ 2) / (9 * (9 + 3 * q ^ 2 + q ^ 4)) := by
  field_simp
  ring

/-- For q > 0, the p-wave function 1/M₁ equals q² − q⁴ plus the remainder q⁶/(1+q²). -/
theorem p_wave_inverse_modulus_split (q : ℝ) (hq : 0 < q) :
    1 / (1 + 1 / q ^ 2) = q ^ 2 - q ^ 4 + q ^ 6 / (1 + q ^ 2) := by
  field_simp
  ring

/-- For a field point on the sphere of radius a, sρ² equals the squared distance to the source, with both squared distances written by the law of cosines. -/
theorem scaled_inverse_point_distance_sq_eq_source_distance_sq (a r th : ℝ) (ha : 0 < a) (hr : 0 < r) (hth : 0 < th) :
    r ^ 2 / a ^ 2 * (a ^ 2 + a ^ 4 / r ^ 2 - 2 * a ^ 3 / r * cos th) = r ^ 2 + a ^ 2 - 2 * a * r * cos th := by
  field_simp

/-- The bracket 3/(2t) − sρ²/(4t²) − 9/(x²+6t), which arises when the heat operator acts on w, takes the value −x⁴/(4t²(x²+6t)) at sρ² = x². -/
theorem trial_function_heat_bracket_closed_form (t x : ℝ) (ht : 0 < t) (hx : 0 < x) :
    3 / (2 * t) - x ^ 2 / (4 * t ^ 2) - 9 / (x ^ 2 + 6 * t) = (-x ^ 4) / (4 * t ^ 2 * (x ^ 2 + 6 * t)) := by
  field_simp
  ring

/-- With s = (1+sg·xi)², the expression (3/2)(s−1)·ln(1+6/xi²) + (s−1)²/(4sg²), which is −ln[(4πt)^(3/2)·w] at the source, equals xi² + sg·Y. Here Y = (3/2)·xi·(2+sg·xi)·ln(1+6/xi²) + xi³(1+sg·xi/4). -/
theorem trial_function_exponent_at_source (xi sg Y : ℝ) (hxi : 0 < xi) (hsg : 0 < sg)
    (eY : Y = 3 / 2 * xi * (2 + sg * xi) * log (1 + 6 / xi ^ 2) + xi ^ 3 * (1 + sg * xi / 4)) :
    3 / 2 * ((1 + sg * xi) ^ 2 - 1) * log (1 + 6 / xi ^ 2) + ((1 + sg * xi) ^ 2 - 1) ^ 2 / (4 * sg ^ 2) = xi ^ 2 + sg * Y := by
  subst eY
  field_simp
  ring

/-- With t = lm²/(2π), the prefactor πat + πt²/(2a) of exp(−a²/t) in the bound on the exchange part of the second virial coefficient equals (a·lm²/2)(1 + lm²/(4πa²)). -/
theorem exchange_bound_prefactor_in_thermal_wavelength (a lm : ℝ) (ha : 0 < a) (hlm : 0 < lm) :
    π * a * (lm ^ 2 / (2 * π)) + π * (lm ^ 2 / (2 * π)) ^ 2 / (2 * a) = a * lm ^ 2 / 2 * (1 + lm ^ 2 / (4 * π * a ^ 2)) := by
  field_simp
  ring

end SecondVirialCoefficientOfQuantumHard
